import Mathlib

/-!
# Ion density in an ioniser's air stream and the effect of fan speed on charge decay time

An ioniser blows equal densities of singly charged positive and negative ions downstream in steady plug flow. Recombination is the only loss, so the density n obeys U·dn/dx = −k·n². In the two density theorems, a is the outlet density n₀, b the recombination coefficient k, z the distance x from the outlet, w the air speed U, and ns the density at z.

A small, isolated charged conductor in the stream discharges with 1/e time τ = ε₀/(eμn), where e is the elementary charge and μ the ion mobility. This time is the sum of a source part ε₀/(eμn₀) and a recombination part ε₀kx/(eμU). In the decay-time theorem, a is instead the starting source part, b the starting ratio kn₀x/U of recombination part to source part, and s the factor multiplying the air speed at fixed ion flux n₀U and fixed distance.
-/

open Real

namespace IonDensityInAnIoniserS

/-- At any positive distance z, the density ns = a/(1 + b·a·z/w) satisfies the steady recombination equation: the air speed w times the derivative of the density with respect to z equals −b·ns². -/
theorem density_profile_satisfies_recombination_equation (a b z w ns : ℝ) (ha : 0 < a) (hb : 0 < b) (hz : 0 < z) (hw : 0 < w)
    (ens : ns = a / (1 + b * a * z / w)) :
    w * deriv (fun z ↦ a / (1 + b * a * z / w)) z = (-b) * ns ^ 2 := by
  subst ens
  have hder : HasDerivAt (fun z ↦ a / (1 + b * a * z / w)) _ z :=
    (hasDerivAt_const _ a).fun_div ((((hasDerivAt_id' _).const_mul (b * a)).div_const w).const_add 1) (by positivity)
  rw [hder.deriv]
  field_simp
  ring

/-- At the outlet, z = 0, the density profile a/(1 + b·a·z/w) takes the value a. -/
theorem density_profile_equals_outlet_density_at_zero_distance (a b w : ℝ) (ha : 0 < a) (hb : 0 < b) (hw : 0 < w) (hne : 1 + b * a * 0 / w ≠ 0) :
    a / (1 + b * a * 0 / w) = a := by
  ring

/-- The decay time s·a + a·b/s at s times the starting air speed and fixed ion flux, minus the starting decay time a + a·b, equals a·(s − 1)·(1 − b/s). -/
theorem decay_time_change_with_air_speed_at_fixed_ion_flux (a b s : ℝ) (ha : 0 < a) (hb : 0 < b) (hs : 0 < s) :
    s * a + a * b / s - (a + a * b) = a * (s - 1) * (1 - b / s) := by
  field_simp
  ring

end IonDensityInAnIoniserS
